import Mathlib

/-!
# The Fröhlich interaction between electrons: two algebraic steps

Electrons in one band, with energies ε(k) = ε(−k), couple linearly with amplitude g to one harmonic phonon branch. An electron scattered from k to k − q gives up the energy d = ε(k) − ε(k − q), and w = ħω(q) is the phonon energy. Both theorems assume d > 0, w > 0 and no resonance (d ≠ w). A canonical transformation removes the coupling at first order. Apart from the factor g, its generator has the coefficients 1/(d − w) for phonon emission and 1/(d + w) for absorption. At second order, a pair (k↑, −k↓) scatters with amplitude V, equal to |g|² times the difference of these coefficients. This is the Fröhlich interaction, V = 2|g|²w/(d² − w²). Its value at zero energy transfer, as on the Fermi surface, is V_F = −2|g|²/w. The theorems omit the common factor |g|².
-/

open Real

namespace TheFrHlichInteractionBetweenElectrons

/-- The emission coefficient 1/(d − w) minus the absorption coefficient 1/(d + w) equals 2w/(d² − w²), the Fröhlich pair amplitude divided by |g|². -/
theorem emission_minus_absorption_coefficient (d w : ℝ) (hd : 0 < d) (hw : 0 < w) (hne : d - w ≠ 0) (hne1 : d ^ 2 - w ^ 2 ≠ 0) :
    1 / (d - w) - 1 / (d + w) = 2 * w / (d ^ 2 - w ^ 2) := by
  field_simp
  ring

/-- The relative deviation 1 − V_F/V between the pair amplitude V and its Fermi-surface value V_F equals d²/w², the squared ratio of the energy transfer to the phonon energy. -/
theorem relative_deviation_from_fermi_surface_amplitude (d w : ℝ) (hd : 0 < d) (hw : 0 < w) (hne : 2 * w / (d ^ 2 - w ^ 2) ≠ 0)
    (hne1 : d ^ 2 - w ^ 2 ≠ 0) :
    1 - (-2) / w / (2 * w / (d ^ 2 - w ^ 2)) = d ^ 2 / w ^ 2 := by
  field_simp
  ring

end TheFrHlichInteractionBetweenElectrons
